import Mathlib

/-!
# Convergence of a resistor solver that omits the mobility derivative

A uniform one-dimensional resistor with fixed electron density n carries a prescribed current density J = q·n·μ(E)·E, with elementary charge q, field E and mobility μ(E) = μ₀/(1+E/E_c). A Newton solver omitting the mobility derivative takes the lagged step E ↦ J/(q·n·μ(E)).

In the slope theorem, x is the field E, w = J/(q·n), m is the low-field mobility μ₀, and f the critical field E_c; m·f is the saturation speed.

Elsewhere x = E/E_c is the scaled starting field and r = J/(q·n·μ₀·E_c). The current equation becomes x/(1+x) = r and the lagged step x ↦ r(1+x). Errors are measured from its fixed point r/(1−r), the physical solution when r < 1. The scaled fields after one, two and three lagged steps are g1, g2 and g3; nw follows one complete Newton step. x, r, w, m and f are positive.
-/

open Real

namespace ConvergenceOfAResistorSolverThat

/-- At every positive field, the derivative of the lagged map with respect to the field is w/(m·f), that is, J/(q·n) divided by the saturation speed. -/
theorem lagged_map_slope_is_constant (x w m f : ℝ) (hx : 0 < x) (hw : 0 < w) (hm : 0 < m) (hf : 0 < f) :
    deriv (fun x ↦ w / (m / (1 + x / f))) x = w / (m * f) := by
  have hder : HasDerivAt (fun x ↦ w / (m / (1 + x / f))) _ x :=
    (hasDerivAt_const _ w).fun_div ((hasDerivAt_const _ m).fun_div (((hasDerivAt_id' _).div_const f).const_add 1) (by positivity)) (by positivity)
  rw [hder.deriv]
  field_simp
  ring

/-- For r ≠ 1, three lagged steps from any positive scaled field multiply its deviation from the fixed point r/(1−r) by exactly r³. -/
theorem three_lagged_steps_multiply_error_by_r_cubed (x r g1 g2 g3 : ℝ) (hx : 0 < x) (hr : 0 < r) (hne : 1 - r ≠ 0) (eg1 : g1 = r * (1 + x))
    (eg2 : g2 = r * (1 + g1)) (eg3 : g3 = r * (1 + g2)) :
    g3 - r / (1 - r) = r ^ 3 * (x - r / (1 - r)) := by
  subst eg3 eg2 eg1
  field_simp
  ring

/-- For r ≠ 1, the difference r/(1−r) − g1 that remains after a lagged step equals r/(1−r) times the update g1 − x just made. -/
theorem remaining_error_proportional_to_last_update (x r g1 : ℝ) (hx : 0 < x) (hr : 0 < r) (hne : 1 - r ≠ 0) (eg1 : g1 = r * (1 + x)) :
    r / (1 - r) - g1 = r / (1 - r) * (g1 - x) := by
  subst eg1
  field_simp
  ring

/-- For r ≠ 1 and a non-zero second difference g2 − 2·g1 + x, the extrapolation x − (g1 − x)²/(g2 − 2·g1 + x) from two lagged steps equals the fixed point r/(1−r) exactly. -/
theorem extrapolation_of_two_lagged_steps_gives_fixed_point (x r g1 g2 : ℝ) (hx : 0 < x) (hr : 0 < r) (hne : g2 - 2 * g1 + x ≠ 0) (hne1 : 1 - r ≠ 0)
    (eg1 : g1 = r * (1 + x)) (eg2 : g2 = r * (1 + g1)) :
    x - (g1 - x) ^ 2 / (g2 - 2 * g1 + x) = r / (1 - r) := by
  subst eg2 eg1
  grind

/-- For r ≠ 1, a Newton step on the residual x/(1+x) − r with its complete, non-zero derivative leaves a deviation from r/(1−r) equal to −(1−r) times the square of the previous deviation. -/
theorem complete_newton_step_error_is_quadratic (x r nw : ℝ) (hx : 0 < x) (hr : 0 < r) (hne : deriv (fun x ↦ x / (1 + x)) x ≠ 0)
    (hne1 : 1 - r ≠ 0) (enw : nw = x - (x / (1 + x) - r) / deriv (fun x ↦ x / (1 + x)) x) :
    nw - r / (1 - r) = (-(1 - r)) * (x - r / (1 - r)) ^ 2 := by
  subst enw
  have hder : HasDerivAt (fun x ↦ x / (1 + x)) _ x :=
    (hasDerivAt_id' _).fun_div ((hasDerivAt_id' _).const_add 1) (by positivity)
  rw [hder.deriv]
  field_simp
  ring

end ConvergenceOfAResistorSolverThat
